import Mathlib

/-!
# Spacing of (111) layers in the simple cubic and fcc lattices

The simple cubic and face-centred cubic (fcc) lattices can both be seen as stacks of triangular layers, the (111) planes. L is the edge length of the cubic cell, with L > 0. In a triangular layer whose neighbouring sites are a distance a apart, each site takes up the area (√3/2)·a². The volume per site is this area times the spacing of adjacent layers, so the spacing is the volume per site divided by the area per site. The simple cubic lattice has volume L³ per site and a = √2·L. The fcc lattice has volume L³/4 per site and a = L/√2. These values are premises.
-/

open Real

namespace SpacingOfLayersInTheSimple

/-- In the simple cubic lattice with cube edge L, the volume per site divided by the area per site in a (111) layer gives a layer spacing of L/√3. -/
theorem simple_cubic_111_layer_spacing (L : ℝ) (hL : 0 < L) :
    L ^ 3 / (√3 / 2 * (√2 * L) ^ 2) = L / √3 := by
  grind

/-- In the fcc lattice with cube edge L, the volume per site divided by the area per site in a (111) layer gives a layer spacing of L/√3. -/
theorem fcc_111_layer_spacing (L : ℝ) (hL : 0 < L) :
    L ^ 3 / 4 / (√3 / 2 * (L / √2) ^ 2) = L / √3 := by
  field_simp
  rw [Real.sq_sqrt (by positivity)]
  ring

end SpacingOfLayersInTheSimple
